import Mathlib

/-!
# Kick-out and vacancy diffusion of a metal in silicon: interstitial supply and effective diffusivity

A metal diffuses into silicon through the kick-out and vacancy reactions, both in local equilibrium. Species are dilute, substitutional metal is immobile, mobile species store little, the bulk has no sinks, and the faces are at equilibrium.

u and w are the substitutional and interstitial metal concentrations divided by their equilibrium values. P_i, P_I and P_V are diffusivity times equilibrium concentration for interstitial metal, self-interstitials and vacancies; rr = P_V/P_I, ee = P_I/P_i and D* = P_I/(substitutional solubility).

Conservation of metal and silicon gives the balance F = 0, where F(u,w) = 1−w−ee·(w/u−1+rr·(1−u/w)). The metal's effective diffusivity is D*·(dw/du)/ee; for fast interstitial supply (w ≈ 1) it becomes D_eff = D*·(rr+1/u²).

wk = (1+ee)·u/(u+ee) is w for kick-out alone (rr = 0). zz = 1/u+rr·(3/2−u) is an auxiliary variable for bounding the filling time. The theorems take u, w, rr and ee positive.
-/

open Real

namespace KickOutAndVacancyDiffusionOf

/-- With the interstitial metal at its equilibrium level w = 1, the balance function satisfies −F(u,1) = ee·(1−u)·(1/u+rr). -/
theorem balance_residual_at_interstitial_equilibrium (u rr ee : ℝ) (hu : 0 < u) (hrr : 0 < rr) (hee : 0 < ee) :
    -(1 - 1 - ee * (1 / u - 1 + rr * (1 - u / 1))) = ee * (1 - u) * (1 / u + rr) := by
  field_simp
  ring

/-- Where ∂F/∂w ≠ 0, the implicit-differentiation quotient −(∂F/∂u)/(∂F/∂w), divided by ee, equals (w/u²+rr/w)/(1+ee/u+ee·rr·u/w²). On the balance F = 0, this is the effective diffusivity in units of D*. -/
theorem finite_supply_diffusivity_from_partial_derivatives (u w rr ee : ℝ) (hu : 0 < u) (hw : 0 < w) (hrr : 0 < rr) (hee : 0 < ee)
    (hne : deriv (fun w ↦ 1 - w - ee * (w / u - 1 + rr * (1 - u / w))) w ≠ 0) :
    (-deriv (fun u ↦ 1 - w - ee * (w / u - 1 + rr * (1 - u / w))) u) / deriv (fun w ↦ 1 - w - ee * (w / u - 1 + rr * (1 - u / w))) w / ee = (w / u ^ 2 + rr / w) / (1 + ee / u + ee * rr * u / w ^ 2) := by
  have hder1 : HasDerivAt (fun u ↦ 1 - w - ee * (w / u - 1 + rr * (1 - u / w))) _ u :=
    (((((hasDerivAt_const _ w).fun_div (hasDerivAt_id' _) (by positivity)).sub_const 1).fun_add ((((hasDerivAt_id' _).div_const w).const_sub 1).const_mul rr)).const_mul ee).const_sub (1 - w)
  have hder2 : HasDerivAt (fun w ↦ 1 - w - ee * (w / u - 1 + rr * (1 - u / w))) _ w :=
    ((hasDerivAt_id' _).const_sub 1).fun_sub (((((hasDerivAt_id' _).div_const u).sub_const 1).fun_add ((((hasDerivAt_const _ u).fun_div (hasDerivAt_id' _) (by positivity)).const_sub 1).const_mul rr)).const_mul ee)
  rw [hder1.deriv, hder2.deriv]
  grind

/-- The interstitial level wk = (1+ee)·u/(u+ee) satisfies the balance without the vacancy term, 1−wk = ee·(wk/u−1). -/
theorem kick_out_interstitial_level_solves_balance (u ee wk : ℝ) (hu : 0 < u) (hee : 0 < ee) (ewk : wk = (1 + ee) * u / (u + ee)) :
    1 - wk = ee * (wk / u - 1) := by
  subst ewk
  field_simp
  ring

/-- For kick-out alone, the effective diffusivity in units of D*, which is the derivative of (1+ee)·u/(u+ee) with respect to u divided by ee, equals (1+ee)/(u+ee)². -/
theorem kick_out_diffusivity_with_finite_supply (u ee : ℝ) (hu : 0 < u) (hee : 0 < ee) :
    deriv (fun u ↦ (1 + ee) * u / (u + ee)) u / ee = (1 + ee) / (u + ee) ^ 2 := by
  have hder : HasDerivAt (fun u ↦ (1 + ee) * u / (u + ee)) _ u :=
    ((hasDerivAt_id' _).const_mul (1 + ee)).fun_div ((hasDerivAt_id' _).add_const ee) (by positivity)
  rw [hder.deriv]
  field_simp
  ring

/-- The derivative of the auxiliary variable 1/u+rr·(3/2−u) with respect to u is −(rr+1/u²), that is, −D_eff/D*. -/
theorem auxiliary_variable_deriv_eq_neg_reduced_diffusivity (u rr : ℝ) (hu : 0 < u) (hrr : 0 < rr) :
    deriv (fun u ↦ 1 / u + rr * (3 / 2 - u)) u = -(rr + 1 / u ^ 2) := by
  have hder : HasDerivAt (fun u ↦ 1 / u + rr * (3 / 2 - u)) _ u :=
    ((hasDerivAt_const _ 1).fun_div (hasDerivAt_id' _) (by positivity)).fun_add (((hasDerivAt_id' _).const_sub (3 / 2)).const_mul rr)
  rw [hder.deriv]
  ring

/-- The square of the auxiliary variable zz minus the reduced diffusivity D_eff/D* = rr+1/u² equals 3·rr·(1−u)/u + rr²·(3/2−u)². -/
theorem auxiliary_variable_sq_minus_reduced_diffusivity (u rr zz : ℝ) (hu : 0 < u) (hrr : 0 < rr) (ezz : zz = 1 / u + rr * (3 / 2 - u)) :
    zz ^ 2 - 1 / u ^ 2 - rr = 3 * rr * (1 - u) / u + rr ^ 2 * (3 / 2 - u) ^ 2 := by
  subst ezz
  field_simp
  ring

end KickOutAndVacancyDiffusionOf
